import Mathlib

/-!
# Plateau and expansion about it in a mode-coupling model of a melt

In a mode-coupling model of a melt, the density correlator φ obeys φ̂/(1 − φ̂) = τ₀s + m̂. A hat denotes s times the Laplace transform, and τ₀ is a microscopic time. At the critical temperature the memory kernel is m(φ) = v₁φ + v₂φ², with v₁ = (2L − 1)/L² and v₂ = 1/L². L is the exponent parameter λ (1/2 < L < 1 in the model), and f = 1 − L is the plateau height. The correlator is written φ = 1 − L + L·g, so g is the deviation from the plateau divided by L. In transformed quantities, g stands for the transform of this scaled deviation, treated as a real number. By premise, the shear-stress relaxation function is proportional to φ², and the transform of a tracer's mean squared displacement is proportional to (1 − φ̂)/φ̂.
-/

open Real

namespace PlateauAndExpansionAboutItIn

/-- For L > 0, the height f = 1 − L satisfies the plateau equation v₁f + v₂f² = f/(1 − f) with the critical couplings. -/
theorem plateau_solves_fixed_point_equation (L : ℝ) (hL : 0 < L) :
    (2 * L - 1) / L ^ 2 * (1 - L) + (1 - L) ^ 2 / L ^ 2 = (1 - L) / L := by
  field_simp
  ring

/-- For L > 0, the slope v₁ + 2v₂f of the critical memory kernel at f = 1 − L equals the derivative of φ/(1 − φ) at φ = f. -/
theorem plateau_equation_sides_have_equal_slope (L : ℝ) (hL : 0 < L) (hne : 1 - (1 - L) ≠ 0) :
    (2 * L - 1) / L ^ 2 + 2 * (1 - L) / L ^ 2 = deriv (fun g ↦ g / (1 - g)) (1 - L) := by
  have hder : HasDerivAt (fun g ↦ g / (1 - g)) _ (1 - L) :=
    (hasDerivAt_id' _).fun_div ((hasDerivAt_id' _).const_sub 1) (by positivity)
  rw [hder.deriv]
  ring

/-- For L > 0 and g > 0, L times the critical memory kernel at φ = f + L·g equals f + g + L·g². -/
theorem critical_memory_kernel_about_plateau (L g : ℝ) (hL : 0 < L) (hg : 0 < g) :
    L * ((2 * L - 1) / L ^ 2 * (1 - L + L * g) + (1 - L + L * g) ^ 2 / L ^ 2) = 1 - L + g + L * g ^ 2 := by
  field_simp
  ring

/-- For φ̂ = f + L·g with L > 0, g > 0 and g ≠ 1, the quantity L·φ̂/(1 − φ̂) equals f + g + g² plus the exact remainder g³/(1 − g). -/
theorem correlator_ratio_about_plateau_with_cubic_remainder (L g : ℝ) (hL : 0 < L) (hg : 0 < g) (hne : 1 - (1 - L + L * g) ≠ 0) (hne1 : 1 - g ≠ 0) :
    L * (1 - L + L * g) / (1 - (1 - L + L * g)) = 1 - L + g + g ^ 2 + g ^ 3 / (1 - g) := by
  field_simp
  ring

/-- For L > 0, f ≠ 0 and g > 0, the stress relaxation function divided by its plateau value, φ²/f², equals 1 + (2L/f)·(g + (L/(2f))·g²). -/
theorem normalised_stress_about_plateau (L g : ℝ) (hL : 0 < L) (hg : 0 < g) (hne : (1 - L) ^ 2 ≠ 0) (hne1 : 1 - L ≠ 0)
    (hne2 : 2 * (1 - L) ≠ 0) :
    (1 - L + L * g) ^ 2 / (1 - L) ^ 2 = 1 + 2 * L / (1 - L) * (g + L / (2 * (1 - L)) * g ^ 2) := by
  field_simp
  ring

/-- For L > 0 and f ≠ 0, the transformed mean squared displacement divided by its plateau value, ((1 − φ̂)/φ̂)·f/L with φ̂ = f + L·g, has derivative −1/f with respect to g at g = 0. -/
theorem normalised_displacement_slope_at_plateau (L : ℝ) (hL : 0 < L) (hne : 1 - L + L * 0 ≠ 0) (hne1 : 1 - L ≠ 0) :
    deriv (fun g ↦ (1 - (1 - L + L * g)) / (1 - L + L * g) * (1 - L) / L) 0 = (-1) / (1 - L) := by
  have hder : HasDerivAt (fun g ↦ (1 - (1 - L + L * g)) / (1 - L + L * g) * (1 - L) / L) _ 0 :=
    ((((((hasDerivAt_id' _).const_mul L).const_add (1 - L)).const_sub 1).fun_div (((hasDerivAt_id' _).const_mul L).const_add (1 - L)) (by positivity)).mul_const (1 - L)).div_const L
  rw [hder.deriv]
  field_simp
  ring

end PlateauAndExpansionAboutItIn
